import Mathlib

/-!
# Rotation and strain energy of a triangular monolayer on a mismatched substrate

A triangular monolayer with nearest-neighbour springs of stiffness ks and free spacing al lies on a triangular substrate with period bs and potential harmonic U. Its long-wave stiffness is K = 3·ks·al²/8. The misfit ds = (al − bs)/bs is taken positive, and et = c_L²/c_T² is the squared ratio of longitudinal to transverse sound speed (3 for these springs, but kept general).

A weakly bound layer keeps its own spacing. Let it be rotated by a small angle φ, with xs = φ². For small misfit and to second order in U, its energy per atom is taken as −(3U²/K)·f(xs), with the energy-gain factor f(xs) = (ds²/et + xs)/(ds² + xs)².

A layer locked with one atom in every substrate well instead has three springs per atom, each compressed from al to bs.
-/

open Real

namespace RotationAndStrainEnergyOfA

/-- For positive et, ds and xs, the derivative of the weakly bound layer's energy-gain factor f with respect to the squared rotation angle xs is (ds²·(1 − 2/et) − xs)/(ds² + xs)³. -/
theorem energy_gain_factor_deriv_in_squared_angle (et ds xs : ℝ) (het : 0 < et) (hds : 0 < ds) (hxs : 0 < xs) :
    deriv (fun xs ↦ (ds ^ 2 / et + xs) / (ds ^ 2 + xs) ^ 2) xs = (ds ^ 2 * (1 - 2 / et) - xs) / (ds ^ 2 + xs) ^ 3 := by
  have hder : HasDerivAt (fun xs ↦ (ds ^ 2 / et + xs) / (ds ^ 2 + xs) ^ 2) _ xs :=
    ((hasDerivAt_id' _).const_add (ds ^ 2 / et)).fun_div (((hasDerivAt_id' _).const_add (ds ^ 2)).fun_pow 2) (by positivity)
  rw [hder.deriv]
  field_simp
  ring

/-- For positive et and ds with et ≠ 1, the energy-gain factor f takes the value et/(4·ds²·(et − 1)) at xs = ds²·(1 − 2/et). -/
theorem energy_gain_factor_at_stationary_point (et ds : ℝ) (het : 0 < et) (hds : 0 < ds)
    (hne : (ds ^ 2 + ds ^ 2 * (1 - 2 / et)) ^ 2 ≠ 0) (hne1 : 4 * ds ^ 2 * (et - 1) ≠ 0) :
    (ds ^ 2 / et + ds ^ 2 * (1 - 2 / et)) / (ds ^ 2 + ds ^ 2 * (1 - 2 / et)) ^ 2 = et / (4 * ds ^ 2 * (et - 1)) := by
  grind

/-- The spring energy per atom of the locked layer, (3/2)·ks·(al − bs)², equals 4K·(1 − bs/al)², where K = 3·ks·al²/8. -/
theorem locked_spring_energy_in_terms_of_stiffness (ks al bs : ℝ) (hks : 0 < ks) (hal : 0 < al) (hbs : 0 < bs) :
    3 * ks * (al - bs) ^ 2 / 2 = 4 * (3 * ks * al ^ 2 / 8) * (1 - bs / al) ^ 2 := by
  field_simp
  ring

end RotationAndStrainEnergyOfA
